import Mathlib

/-!
# Leakage temperature ceiling of a NOR memory column

In a NOR column, each of N identical unselected cells leaks I_off = Is·exp(−qs·V_T/(ns·ks·Ts)). Here qs is the elementary charge, ks Boltzmann's constant, ns the slope factor, Ts the absolute temperature and Is the subthreshold current extrapolated to threshold. The threshold falls linearly, V_T = Vs − ka·Ts, with ka = −dV_T/dTs. It equals Vr at the reference temperature Tr, so Vs = Vr + ka·Tr is its extrapolation to absolute zero.

Total leakage must not exceed a fraction f of the read current I_r, with ns, Is and I_r held constant. With Ls = ln(N·Is/(f·I_r)), this budget reads qs·V_T/(ns·ks·Ts) ≥ Ls. It gives the temperature ceiling T_max = qs·Vs/(ns·ks·Ls + qs·ka). Holding the threshold at Vr instead gives the shortcut T_c = qs·Vr/(ns·ks·Ls). All variables, including Ls, are assumed positive.
-/

open Real

namespace LeakageTemperatureCeilingOfANor

/-- With a linearly falling threshold, the derivative of ln I_off with respect to the temperature Ts is qs·Vs/(ns·ks·Ts²). -/
theorem deriv_log_leakage_wrt_temperature (qs ks ns Vs ka Ts Is : ℝ) (hqs : 0 < qs) (hks : 0 < ks) (hns : 0 < ns) (hVs : 0 < Vs)
    (hka : 0 < ka) (hTs : 0 < Ts) (hIs : 0 < Is) :
    deriv (fun Ts ↦ log (Is * exp ((-qs) * (Vs - ka * Ts) / (ns * ks * Ts)))) Ts = qs * Vs / (ns * ks * Ts ^ 2) := by
  have hder : HasDerivAt (fun Ts ↦ log (Is * exp ((-qs) * (Vs - ka * Ts) / (ns * ks * Ts)))) _ Ts :=
    ((((((hasDerivAt_id' _).const_mul ka).const_sub Vs).const_mul (-qs)).fun_div ((hasDerivAt_id' _).const_mul (ns * ks)) (by positivity)).exp.const_mul Is).log (by positivity)
  rw [hder.deriv]
  field_simp
  ring

/-- At Ts = T_max, the ratio qs·V_T/(ns·ks·Ts) equals Ls, so the leakage budget holds with equality. -/
theorem leakage_budget_met_exactly_at_ceiling (qs ks ns Ls Vs ka : ℝ) (hqs : 0 < qs) (hks : 0 < ks) (hns : 0 < ns) (hLs : 0 < Ls)
    (hVs : 0 < Vs) (hka : 0 < ka) :
    qs * (Vs - ka * (qs * Vs / (ns * ks * Ls + qs * ka))) / (ns * ks * (qs * Vs / (ns * ks * Ls + qs * ka))) = Ls := by
  field_simp
  ring

/-- At T_max, the threshold Vs − ka·T_max equals Vs·ns·ks·Ls/(ns·ks·Ls + qs·ka). -/
theorem threshold_at_ceiling (qs ks ns Ls Vs ka : ℝ) (hqs : 0 < qs) (hks : 0 < ks) (hns : 0 < ns) (hLs : 0 < Ls)
    (hVs : 0 < Vs) (hka : 0 < ka) :
    Vs - ka * (qs * Vs / (ns * ks * Ls + qs * ka)) = Vs * ns * ks * Ls / (ns * ks * Ls + qs * ka) := by
  field_simp
  ring

/-- Inserting the threshold at the ceiling, Vs·ns·ks·Ls/(ns·ks·Ls + qs·ka), for V_T in the temperature bound qs·V_T/(ns·ks·Ls) returns T_max. -/
theorem threshold_at_ceiling_returns_ceiling (qs ks ns Ls Vs ka : ℝ) (hqs : 0 < qs) (hks : 0 < ks) (hns : 0 < ns) (hLs : 0 < Ls)
    (hVs : 0 < Vs) (hka : 0 < ka) :
    qs * (Vs * ns * ks * Ls / (ns * ks * Ls + qs * ka)) / (ns * ks * Ls) = qs * Vs / (ns * ks * Ls + qs * ka) := by
  field_simp

/-- Measured from the reference temperature, the ceiling and the fixed-threshold shortcut are related by T_max − Tr = (T_c − Tr)·ns·ks·Ls/(ns·ks·Ls + qs·ka). -/
theorem ceiling_margin_eq_scaled_shortcut_margin (qs ks ns Ls ka Vr Tr : ℝ) (hqs : 0 < qs) (hks : 0 < ks) (hns : 0 < ns) (hLs : 0 < Ls)
    (hka : 0 < ka) (hVr : 0 < Vr) (hTr : 0 < Tr) :
    qs * (Vr + ka * Tr) / (ns * ks * Ls + qs * ka) - Tr = (qs * Vr / (ns * ks * Ls) - Tr) * ns * ks * Ls / (ns * ks * Ls + qs * ka) := by
  field_simp
  ring

end LeakageTemperatureCeilingOfANor
